import Mathlib

/-!
# Dissociative adsorption of Cl₂ along a row of sites

Cl₂ adsorbs dissociatively on an infinitely long row of surface sites, a model of a zigzag chain on GaAs(110). Each molecule fills two neighbouring empty sites with one Cl atom each. Every such empty pair is filled at the same rate, independently of the rest of the row. Adsorbed atoms neither move nor desorb, and the row is empty at time zero.

Here t is the time, k is the rate at which molecules adsorb per empty pair of neighbouring sites, and thx is the coverage at time t in this model, that is, the fraction of sites that are filled. For comparison, an approximation treats the occupations of neighbouring sites as independent; its coverage is 2kt/(1 + 2kt).
-/

open Real

namespace DissociativeAdsorptionOfClAlongA

/-- The coverage 1 − exp(−2(1 − exp(−kt))) grows in time at the rate 2k(1 − thx)(1 + ½ ln(1 − thx)), where thx is its value at time t. -/
theorem coverage_rate_in_terms_of_coverage (t k thx : ℝ) (ht : 0 < t) (hk : 0 < k)
    (ethx : thx = 1 - exp ((-2) * (1 - exp ((-k) * t)))) :
    deriv (fun t ↦ 1 - exp ((-2) * (1 - exp ((-k) * t)))) t = 2 * k * (1 - thx) * (1 + log (1 - thx) / 2) := by
  subst ethx
  have hder : HasDerivAt (fun t ↦ 1 - exp ((-2) * (1 - exp ((-k) * t)))) _ t :=
    ((((hasDerivAt_id' _).const_mul (-k)).exp.const_sub 1).const_mul (-2)).exp.const_sub 1
  rw [hder.deriv]
  simp
  ring

/-- The independent-site coverage θ = 2kt/(1 + 2kt) satisfies the rate equation dθ/dt = 2k(1 − θ)². -/
theorem independent_site_coverage_satisfies_rate_equation (t k : ℝ) (ht : 0 < t) (hk : 0 < k) :
    deriv (fun t ↦ 2 * k * t / (1 + 2 * k * t)) t = 2 * k * (1 - 2 * k * t / (1 + 2 * k * t)) ^ 2 := by
  have hder : HasDerivAt (fun t ↦ 2 * k * t / (1 + 2 * k * t)) _ t :=
    ((hasDerivAt_id' _).const_mul (2 * k)).fun_div (((hasDerivAt_id' _).const_mul (2 * k)).const_add 1) (by positivity)
  rw [hder.deriv]
  field_simp
  ring

end DissociativeAdsorptionOfClAlongA
